import Mathlib

/-!
# Hourglass shape of an etched laser-modified through-glass via

A glass plate of initial thickness L0 is etched from both faces. The front obeys Huygens' principle, advancing at constant speed ub in the bulk and kk·ub along a laser-modified line crossing the plate perpendicularly (selectivity kk > 1). After breakthrough at time L0/(2·kk·ub), the via is an hourglass. At etch time w, the plate thickness is L0 − 2·ub·w, the mouth diameter at the receded face is 2(kk·ub − ub)·w/√(kk² − 1), and the waist diameter is 2(kk·ub·w − L0/2)/√(kk² − 1). These formulas are taken as given.

The symbol p is the waist-to-mouth ratio for the line track, hh a prescribed final thickness, and aa the radius of a cylindrical track, which adds 2·aa to both diameters. In the theorem with hh, dd is the prescribed waist diameter; in the theorem with aa, dd is the mouth diameter for the line track.
-/

open Real

namespace HourglassShapeOfAnEtchedLaser

/-- The quickest path to the waist at time w leaves the track at depth L0/2 − (kk·ub·w − L0/2)/(kk² − 1) below the initial top face. At w = L0/(2·ub), when the plate is consumed, this expression equals kk·L0/(2(kk + 1)). -/
theorem track_exit_depth_when_plate_is_consumed (ub L0 kk : ℝ) (hub : 0 < ub) (hL0 : 0 < L0) (hkk : 0 < kk) (hne : kk ^ 2 - 1 ≠ 0) :
    L0 / 2 - (kk * ub * (L0 / (2 * ub)) - L0 / 2) / (kk ^ 2 - 1) = kk * L0 / (2 * (kk + 1)) := by
  field_simp
  ring

/-- The waist-to-mouth ratio at time w equals kk/(kk − 1)·(1 − t₀/w), where t₀ = L0/(2·kk·ub) is the breakthrough time. -/
theorem waist_to_mouth_ratio_via_breakthrough_time (ub w L0 kk : ℝ) (hub : 0 < ub) (hw : 0 < w) (hL0 : 0 < L0) (hkk : 0 < kk)
    (hne : (kk * ub - ub) * w ≠ 0) (hne1 : kk - 1 ≠ 0) :
    (kk * ub * w - L0 / 2) / ((kk * ub - ub) * w) = kk / (kk - 1) * (1 - L0 / (2 * kk * ub * w)) := by
  field_simp

/-- The derivative of the waist-to-mouth ratio with respect to the etch time w is kk/(kk − 1)·t₀/w², where t₀ = L0/(2·kk·ub) is the breakthrough time. -/
theorem time_derivative_of_waist_to_mouth_ratio (ub w L0 kk : ℝ) (hub : 0 < ub) (hw : 0 < w) (hL0 : 0 < L0) (hkk : 0 < kk)
    (hne : (kk * ub - ub) * w ≠ 0) (hne1 : kk - 1 ≠ 0) :
    deriv (fun w ↦ (kk * ub * w - L0 / 2) / ((kk * ub - ub) * w)) w = kk / (kk - 1) * (L0 / (2 * kk * ub)) / w ^ 2 := by
  have hder : HasDerivAt (fun w ↦ (kk * ub * w - L0 / 2) / ((kk * ub - ub) * w)) _ w :=
    (((hasDerivAt_id' _).const_mul (kk * ub)).sub_const (L0 / 2)).fun_div ((hasDerivAt_id' _).const_mul (kk * ub - ub)) hne
  rw [hder.deriv]
  field_simp
  ring

/-- The expression for the waist-to-mouth ratio equals 1 at the time L0/(2·ub), when the two faces meet. -/
theorem ratio_formula_is_one_when_plate_is_consumed (ub L0 kk : ℝ) (hub : 0 < ub) (hL0 : 0 < L0) (hkk : 0 < kk)
    (hne : (kk * ub - ub) * (L0 / (2 * ub)) ≠ 0) :
    (kk * ub * (L0 / (2 * ub)) - L0 / 2) / ((kk * ub - ub) * (L0 / (2 * ub))) = 1 := by
  grind

/-- At the etch time L0/(2·ub·q), with q = kk − (kk − 1)·p, the expression for the waist-to-mouth ratio equals p. -/
theorem etch_time_gives_prescribed_ratio (ub L0 kk p : ℝ) (hub : 0 < ub) (hL0 : 0 < L0) (hkk : 0 < kk) (hp : 0 < p)
    (hne : (kk * ub - ub) * (L0 / (2 * ub * (kk - (kk - 1) * p))) ≠ 0)
    (hne1 : 2 * ub * (kk - (kk - 1) * p) ≠ 0) :
    (kk * ub * (L0 / (2 * ub * (kk - (kk - 1) * p))) - L0 / 2) / ((kk * ub - ub) * (L0 / (2 * ub * (kk - (kk - 1) * p)))) = p := by
  grind

/-- At the etch time L0/(2·ub·q) for the ratio p, with q = kk − (kk − 1)·p, the remaining plate thickness is L0·(q − 1)/q. -/
theorem remaining_thickness_at_prescribed_ratio (ub L0 kk p : ℝ) (hub : 0 < ub) (hL0 : 0 < L0) (hkk : 0 < kk) (hp : 0 < p)
    (hne : 2 * ub * (kk - (kk - 1) * p) ≠ 0) (hne1 : kk - (kk - 1) * p ≠ 0) :
    L0 - 2 * ub * (L0 / (2 * ub * (kk - (kk - 1) * p))) = L0 * (kk - (kk - 1) * p - 1) / (kk - (kk - 1) * p) := by
  field_simp

/-- The mouth diameter minus the waist diameter equals the remaining thickness L0 − 2·ub·w divided by √(kk² − 1). -/
theorem mouth_minus_waist_proportional_to_thickness (ub w L0 kk : ℝ) (hub : 0 < ub) (hw : 0 < w) (hL0 : 0 < L0) (hkk : 0 < kk)
    (hne : √(kk ^ 2 - 1) ≠ 0) :
    2 * (kk * ub - ub) * w / √(kk ^ 2 - 1) - 2 * (kk * ub * w - L0 / 2) / √(kk ^ 2 - 1) = (L0 - 2 * ub * w) / √(kk ^ 2 - 1) := by
  ring

/-- For the starting thickness H = (kk·hh + dd·√(kk² − 1))/(kk − 1), the waist diameter at final thickness hh, written as (kk·(H − hh) − H)/√(kk² − 1), equals the prescribed value dd. -/
theorem starting_thickness_gives_prescribed_waist (dd hh kk : ℝ) (hdd : 0 < dd) (hhh : 0 < hh) (hkk : 0 < kk) (hne : √(kk ^ 2 - 1) ≠ 0)
    (hne1 : kk - 1 ≠ 0) :
    (kk * ((kk * hh + dd * √(kk ^ 2 - 1)) / (kk - 1) - hh) - (kk * hh + dd * √(kk ^ 2 - 1)) / (kk - 1)) / √(kk ^ 2 - 1) = dd := by
  field_simp
  ring

/-- Adding the track diameter 2·aa to both the waist diameter p·dd and the mouth diameter dd changes their ratio by 2·aa·(1 − p)/(dd + 2·aa). -/
theorem ratio_change_from_finite_track_radius (aa dd p : ℝ) (haa : 0 < aa) (hdd : 0 < dd) (hp : 0 < p) :
    (p * dd + 2 * aa) / (dd + 2 * aa) - p = 2 * aa * (1 - p) / (dd + 2 * aa) := by
  field_simp
  ring

end HourglassShapeOfAnEtchedLaser
